import Mathlib

/-!
# Sharing a thickness correction among process steps

A copper line gets its final thickness from etching, plating and polishing in turn, and each step can correct part of a deviation at a quadratic cost.

Before a given step, x is the predicted final thickness minus its target, with the remaining steps at their nominal recipes; here the line would be too thick (x > 0). The step's move shifts the final thickness by y and costs r y². The least expected later cost is p (x + y)², apart from a constant set by the noise.

When a deviation S is split among two steps and the final error, c1, c2 and c3 are the shares, with costs a c1², b c2² and f c3². The coefficient pa is the reciprocal of 1/f + 1/a + 1/b. The cost coefficients r, p, a, b and f are positive.
-/

open Real

namespace SharingAThicknessCorrectionAmongProcess

/-- The cost of the move plus the later cost equals a weighted square that vanishes at y = −p x/(r + p), plus the term r p x²/(r + p), which does not contain the move. -/
theorem move_cost_add_later_cost_eq_completed_square (x r p y : ℝ) (hx : 0 < x) (hr : 0 < r) (hp : 0 < p) :
    r * y ^ 2 + p * (x + y) ^ 2 = (r + p) * (y + p * x / (r + p)) ^ 2 + r * p * x ^ 2 / (r + p) := by
  field_simp
  ring

/-- The later-cost coefficient p, multiplied by the fraction of the deviation that the move y = −p x/(r + p) leaves, equals r and p combined like parallel resistors. -/
theorem later_coefficient_mul_remaining_fraction_eq_parallel (r p : ℝ) (hr : 0 < r) (hp : 0 < p) :
    p * (1 - p / (r + p)) = 1 / (1 / r + 1 / p) := by
  field_simp
  ring

/-- The total cost of the three shares equals pa S² plus the weighted squares of the differences between the shares c1, c2, c3 and the values pa S/a, pa S/b, pa S/f. -/
theorem three_share_cost_eq_parallel_cost_add_squares (a b f c1 c2 c3 S pa : ℝ) (ha : 0 < a) (hb : 0 < b) (hf : 0 < f) (eS : S = c1 + c2 + c3)
    (epa : pa = 1 / (1 / f + 1 / a + 1 / b)) :
    a * c1 ^ 2 + b * c2 ^ 2 + f * c3 ^ 2 = pa * S ^ 2 + a * (c1 - pa * S / a) ^ 2 + b * (c2 - pa * S / b) ^ 2 + f * (c3 - pa * S / f) ^ 2 := by
  subst epa eS
  field_simp
  ring

end SharingAThicknessCorrectionAmongProcess
